import Mathlib

/-!
# Specific surface and silane demand of spherical silica filler

Silica filler is to receive one monolayer of silane. Its particles are smooth solid spheres of density rho (mass per volume), and the silane can reach their whole surface. A sphere has the diameter q; its specific surface, the area per mass, is 6/(rho·q). In a mixture of two sizes, n1 particles have the diameter q1 and n2 particles the diameter q2, and w is the mass fraction of the particles of diameter q1. For the silane demand, the mass of filler and the area per silane molecule are fixed, the latter at the height h above the silica surface. The demand is then proportional to (1 + 2h/q)²/q.
-/

open Real

namespace SpecificSurfaceAndSilaneDemandOf

/-- The specific surface 6/(rho·q) of equal spheres has the local exponent −1 in the diameter, that is, the slope −1 on logarithmic axes. -/
theorem specific_surface_diameter_exponent (q rho : ℝ) (hq : 0 < q) (hrho : 0 < rho) :
    q * deriv (fun q ↦ log (6 / (rho * q))) q = -1 := by
  have hder : HasDerivAt (fun q ↦ log (6 / (rho * q))) _ q :=
    ((hasDerivAt_const _ 6).fun_div ((hasDerivAt_id' _).const_mul rho) (by positivity)).log (by positivity)
  rw [hder.deriv]
  field_simp
  ring

/-- The total area of a mixture of two sphere sizes, divided by its total mass, equals 6/rho times the mass-weighted mean of the inverse diameter. -/
theorem two_size_specific_surface_eq_mass_weighted_inverse_diameter (rho q1 q2 n1 n2 : ℝ) (hrho : 0 < rho) (hq1 : 0 < q1) (hq2 : 0 < q2) (hn1 : 0 < n1)
    (hn2 : 0 < n2) :
    (n1 * π * q1 ^ 2 + n2 * π * q2 ^ 2) / (rho * π * (n1 * q1 ^ 3 + n2 * q2 ^ 3) / 6) = 6 / rho * (n1 * q1 ^ 3 / q1 + n2 * q2 ^ 3 / q2) / (n1 * q1 ^ 3 + n2 * q2 ^ 3) := by
  field_simp

/-- For two sphere sizes, the mass-weighted mean diameter times the mass-weighted mean inverse diameter equals 1 plus the term w(1 − w)(q1 − q2)²/(q1·q2). -/
theorem mean_diameter_mul_mean_inverse_diameter (w q1 q2 : ℝ) (hw : 0 < w) (hq1 : 0 < q1) (hq2 : 0 < q2) :
    (w * q1 + (1 - w) * q2) * (w / q1 + (1 - w) / q2) = 1 + w * (1 - w) * (q1 - q2) ^ 2 / (q1 * q2) := by
  field_simp
  ring

/-- With the area per molecule fixed at the height h above the silica, the silane demand has the local exponent −1 − 4h/(q + 2h) in the particle diameter. -/
theorem silane_demand_diameter_exponent_at_height (q h : ℝ) (hq : 0 < q) (hh : 0 < h) :
    q * deriv (fun q ↦ log ((1 + 2 * h / q) ^ 2 / q)) q = (-1) - 4 * h / (q + 2 * h) := by
  have hder : HasDerivAt (fun q ↦ log ((1 + 2 * h / q) ^ 2 / q)) _ q :=
    (((((hasDerivAt_const _ (2 * h)).fun_div (hasDerivAt_id' _) (by positivity)).const_add 1).fun_pow 2).fun_div (hasDerivAt_id' _) (by positivity)).log (by positivity)
  rw [hder.deriv]
  grind

end SpecificSurfaceAndSilaneDemandOf
